import Mathlib

/-!
# MP2 spin factors and the correlation interaction energy of two H₂ molecules

In closed-shell second-order Møller–Plesset (MP2) theory with real orbitals, x = (ip|jq) and y = (iq|jp) are electron-repulsion integrals, with i, j occupied and p, q virtual.

Two minimal-basis H₂ molecules A and B, each with occupied orbital g and virtual orbital u, lie parallel, side by side. Integrals containing a product of an A and a B basis function at one electron coordinate are deleted; the remaining intermolecular Coulomb interaction is scaled by lam. In atomic units, the MP2 correlation energy is then −(Ks² + 2·lam²·ts²)/(Ds + lam·ds). Here Ks = (gu|gu) is the monomer exchange integral, Ds the monomer orbital gap, ts = (g_A u_A|g_B u_B) the coupling of the transition densities, and ds = ∫(u² − g²)v the gap shift from the partner's potential v. The theorems assume x, y, Ks, Ds, ts and ds positive (in this geometry ds is negative at long range).
-/

open Real

namespace MpSpinFactorsAndTheCorrelation

/-- For positive x and y, the opposite-spin contribution x² + y² and the same-spin contribution (x − y)² of the two orderings of the virtual orbitals p, q add up to the two closed-shell MP2 numerators x(2x − y) + y(2y − x). -/
theorem spin_contributions_sum_to_closed_shell_mp2_numerators (x y : ℝ) (hx : 0 < x) (hy : 0 < y) :
    x ^ 2 + y ^ 2 + (x - y) ^ 2 = x * (2 * x - y) + y * (2 * y - x) := by
  ring

/-- For positive Ks, Ds, ds and ts, the derivative of the model's MP2 correlation energy with respect to the coupling lam, at lam = 0, is Ks²·ds/Ds², the correlation correction to electrostatics. -/
theorem first_order_mp2_energy_is_electrostatic_term (Ks Ds ds ts : ℝ) (hKs : 0 < Ks) (hDs : 0 < Ds) (hds : 0 < ds) (hts : 0 < ts)
    (hne : Ds + 0 * ds ≠ 0) :
    deriv (fun lam ↦ (-(Ks ^ 2 + 2 * lam ^ 2 * ts ^ 2)) / (Ds + lam * ds)) 0 = Ks ^ 2 * ds / Ds ^ 2 := by
  have hder : HasDerivAt (fun lam ↦ (-(Ks ^ 2 + 2 * lam ^ 2 * ts ^ 2)) / (Ds + lam * ds)) _ 0 :=
    (((((hasDerivAt_id' _).fun_pow 2).const_mul 2).mul_const (ts ^ 2)).const_add (Ks ^ 2)).fun_neg.fun_div (((hasDerivAt_id' _).mul_const ds).const_add Ds) (by positivity)
  rw [hder.deriv]
  ring

/-- For positive Ks, Ds, ds and ts, the model's MP2 correlation energy at lam = 1 minus that at lam = 0 is the sum of the electrostatic term Ks²·ds/Ds², the dispersion term −2ts²/Ds and the deformation term ds(2ts²·Ds − Ks²·ds)/(Ds²(Ds + ds)). -/
theorem mp2_interaction_splits_into_electrostatics_dispersion_deformation (Ks Ds ds ts : ℝ) (hKs : 0 < Ks) (hDs : 0 < Ds) (hds : 0 < ds) (hts : 0 < ts)
    (hne : Ds + 0 * ds ≠ 0) :
    (-(Ks ^ 2 + 2 * 1 ^ 2 * ts ^ 2)) / (Ds + 1 * ds) - (-(Ks ^ 2 + 2 * 0 ^ 2 * ts ^ 2)) / (Ds + 0 * ds) = Ks ^ 2 * ds / Ds ^ 2 - 2 * ts ^ 2 / Ds + ds * (2 * ts ^ 2 * Ds - Ks ^ 2 * ds) / (Ds ^ 2 * (Ds + ds)) := by
  field_simp
  ring

end MpSpinFactorsAndTheCorrelation
